import Mathlib

/-!
# Steady water profiles beneath a polished oxide surface

An oxide surface is polished at the constant removal rate Vr (thickness per time) while water diffuses in from the slurry with constant diffusivity Dw. No reaction binds or consumes water. The depth x is measured into the oxide from the receding surface, and Cs is the fixed water content (molecules per volume) on the oxide side of the surface. For a water content C, the flux counted positive into the oxide is −Dw·dC/dx − Vr·C, and in steady state it is the same at every depth.

Jf is a positive constant value of this flux, and slab is the water content at depth x in the profile for that flux. In a film treated as infinitely thick, water content and gradient vanish at great depth, so the flux is zero; prof is the water content at depth x in this case.
-/

open Real

namespace SteadyWaterProfilesBeneathAPolished

/-- The water content (Cs + Jf/Vr)·exp(−Vr·x/Dw) − Jf/Vr gives the same flux Jf into the oxide at every depth x > 0. -/
theorem slab_profile_has_constant_flux (x Dw Vr Cs Jf slab : ℝ) (hx : 0 < x) (hDw : 0 < Dw) (hVr : 0 < Vr) (hCs : 0 < Cs)
    (hJf : 0 < Jf) (eslab : slab = (Cs + Jf / Vr) * exp ((-Vr) * x / Dw) - Jf / Vr) :
    (-Dw) * deriv (fun x ↦ (Cs + Jf / Vr) * exp ((-Vr) * x / Dw) - Jf / Vr) x - Vr * slab = Jf := by
  subst eslab
  have hder : HasDerivAt (fun x ↦ (Cs + Jf / Vr) * exp ((-Vr) * x / Dw) - Jf / Vr) _ x :=
    ((((hasDerivAt_id' _).const_mul (-Vr)).div_const Dw).exp.const_mul (Cs + Jf / Vr)).sub_const (Jf / Vr)
  rw [hder.deriv]
  field_simp
  ring

/-- For the water content Cs·exp(−Vr·x/Dw), the flux is zero at every depth x > 0. -/
theorem exponential_profile_has_zero_flux (x Dw Vr Cs prof : ℝ) (hx : 0 < x) (hDw : 0 < Dw) (hVr : 0 < Vr) (hCs : 0 < Cs)
    (eprof : prof = Cs * exp ((-Vr) * x / Dw)) :
    (-Dw) * deriv (fun x ↦ Cs * exp ((-Vr) * x / Dw)) x - Vr * prof = 0 := by
  subst eprof
  have hder : HasDerivAt (fun x ↦ Cs * exp ((-Vr) * x / Dw)) _ x :=
    (((hasDerivAt_id' _).const_mul (-Vr)).div_const Dw).exp.const_mul Cs
  rw [hder.deriv]
  field_simp
  ring

end SteadyWaterProfilesBeneathAPolished
